import Mathlib

/-!
# The Lifshitz coefficient C₃ of a one-oscillator molecule above a free-electron metal

A neutral, nonpolar molecule at distance z from a flat solid has the orientation-averaged energy −C₃/z³ (point dipole, local medium, no retardation, zero temperature, second-order perturbation theory). Here C₃ = (ħ/4π)∫₀^∞ α(iξ)Δ(iξ) dξ, with α the polarizability volume, ε the solid's permittivity and Δ = (ε − 1)/(ε + 1), all at imaginary frequency iξ. The molecule is one oscillator with frequency ω₀ and static polarizability α₀. The solid is a collisionless free-electron metal with plasma frequency ωₚ, so ε = 1 + ωₚ²/ξ², and surface plasmon frequency ωₛ = ωₚ/√2. Then C₃ = (ħα₀/8)·ω₀ωₛ/(ω₀ + ωₛ).

In the first theorem, b is ωₚ and w is ξ. In the other two, a is ω₀ and b is ωₛ, so ab/(a + b) is C₃ divided by ħα₀/8, and log is the natural logarithm. All frequencies are positive.
-/

open Real

namespace TheLifshitzCoefficientCOfA

/-- For the free-electron permittivity ε = 1 + ωₚ²/ξ², the surface response (ε − 1)/(ε + 1) equals (ωₚ²/2)/(ωₚ²/2 + ξ²). -/
theorem free_electron_surface_response_eq_oscillator_form (b w : ℝ) (hb : 0 < b) (hw : 0 < w) :
    (1 + b ^ 2 / w ^ 2 - 1) / (1 + b ^ 2 / w ^ 2 + 1) = b ^ 2 / 2 / (b ^ 2 / 2 + w ^ 2) := by
  field_simp
  ring

/-- At fixed ωₛ, the logarithmic derivative ∂ ln f/∂ ln ω₀ of the frequency factor f = ω₀ωₛ/(ω₀ + ωₛ) of C₃ equals ωₛ/(ω₀ + ωₛ). -/
theorem c3_frequency_factor_log_derivative_in_molecular_frequency (a b : ℝ) (ha : 0 < a) (hb : 0 < b) :
    a * deriv (fun a ↦ log (a * b / (a + b))) a = b / (a + b) := by
  have hder : HasDerivAt (fun a ↦ log (a * b / (a + b))) _ a :=
    (((hasDerivAt_id' _).mul_const b).fun_div ((hasDerivAt_id' _).add_const b) (by positivity)).log (by positivity)
  rw [hder.deriv]
  field_simp
  ring

/-- At fixed ω₀, the logarithmic derivative ∂ ln f/∂ ln ωₛ of the frequency factor f = ω₀ωₛ/(ω₀ + ωₛ) of C₃ equals ω₀/(ω₀ + ωₛ). -/
theorem c3_frequency_factor_log_derivative_in_surface_plasmon_frequency (a b : ℝ) (ha : 0 < a) (hb : 0 < b) :
    b * deriv (fun b ↦ log (a * b / (a + b))) b = a / (a + b) := by
  have hder : HasDerivAt (fun b ↦ log (a * b / (a + b))) _ b :=
    (((hasDerivAt_id' _).const_mul a).fun_div ((hasDerivAt_id' _).const_add a) (by positivity)).log (by positivity)
  rw [hder.deriv]
  field_simp
  ring

end TheLifshitzCoefficientCOfA
